import Mathlib

/-!
# High-density scaling of the correlation energy, and two-electron Hylleraas coordinates

In Hartree atomic units, an electron density n is scaled to n_g(r) = g³n(gr), g > 0. At fixed n and electron repulsion strength λ (lam), the correlation energy is assumed expandable in λ and truncated after third order: E_c^λ = −(e2·λ² + e3·λ³). Thus e2 and e3 are minus the second- and third-order Görling–Levy coefficients; the theorems assume both positive. Scaling and the Hellmann–Feynman theorem give the correlation energy E_c[n_g] = g²E_c^λ and its potential part U_c[n_g] = g·dE_c^λ/dλ, at λ = 1/g. The kinetic part is T_c = E_c − U_c.

For two electrons at distances r₁, r₂ from a nucleus, s = r₁ + r₂, t = r₁ − r₂, and u is their separation, all taken positive, with s ≠ t. In the nucleus–electron–electron triangle, the angles at electrons 1 and 2 have cosines (st + u²)/((s + t)u) and (u² − st)/((s − t)u).
-/

open Real

namespace HighDensityScalingOfTheCorrelation

/-- With the expansion truncated after third order, minus the correlation energy of the scaled density, −E_c[n_g], equals e2 + e3/g. -/
theorem neg_correlation_energy_of_scaled_density (g e2 e3 : ℝ) (hg : 0 < g) (he2 : 0 < e2) (he3 : 0 < e3) :
    g ^ 2 * (e2 * (1 / g) ^ 2 + e3 * (1 / g) ^ 3) = e2 + e3 / g := by
  field_simp

/-- With the expansion truncated after third order, minus the potential part of the correlation energy, −U_c[n_g], equals 2·e2 + 3·e3/g. -/
theorem neg_potential_correlation_of_scaled_density (g e2 e3 : ℝ) (hg : 0 < g) (he2 : 0 < e2) (he3 : 0 < e3) :
    g * deriv (fun lam ↦ e2 * lam ^ 2 + e3 * lam ^ 3) (1 / g) = 2 * e2 + 3 * e3 / g := by
  have hder : HasDerivAt (fun lam ↦ e2 * lam ^ 2 + e3 * lam ^ 3) _ (1 / g) :=
    (((hasDerivAt_id' _).fun_pow 2).const_mul e2).fun_add (((hasDerivAt_id' _).fun_pow 3).const_mul e3)
  rw [hder.deriv]
  grind

/-- With the expansion truncated after third order, minus the kinetic part of the correlation energy, −T_c[n_g], equals −e2 − 2·e3/g. -/
theorem neg_kinetic_correlation_of_scaled_density (g e2 e3 : ℝ) (hg : 0 < g) (he2 : 0 < e2) (he3 : 0 < e3) :
    g ^ 2 * (e2 * (1 / g) ^ 2 + e3 * (1 / g) ^ 3 - 1 / g * deriv (fun lam ↦ e2 * lam ^ 2 + e3 * lam ^ 3) (1 / g)) = (-e2) - 2 * e3 / g := by
  have hder : HasDerivAt (fun lam ↦ e2 * lam ^ 2 + e3 * lam ^ 3) _ (1 / g) :=
    (((hasDerivAt_id' _).fun_pow 2).const_mul e2).fun_add (((hasDerivAt_id' _).fun_pow 3).const_mul e3)
  rw [hder.deriv]
  grind

/-- The cosines of the triangle's angles at the two electrons add up to 2s(u² − t²)/(u(s² − t²)). -/
theorem sum_of_cosines_in_hylleraas_coordinates (s t u : ℝ) (hs : 0 < s) (ht : 0 < t) (hu : 0 < u) (hne : (s - t) * u ≠ 0)
    (hne1 : u * (s ^ 2 - t ^ 2) ≠ 0) :
    (s * t + u ^ 2) / ((s + t) * u) + (u ^ 2 - s * t) / ((s - t) * u) = 2 * s * (u ^ 2 - t ^ 2) / (u * (s ^ 2 - t ^ 2)) := by
  grind

/-- The cosine of the triangle's angle at electron 1 minus that at electron 2 equals 2t(s² − u²)/(u(s² − t²)). -/
theorem difference_of_cosines_in_hylleraas_coordinates (s t u : ℝ) (hs : 0 < s) (ht : 0 < t) (hu : 0 < u) (hne : (s - t) * u ≠ 0)
    (hne1 : u * (s ^ 2 - t ^ 2) ≠ 0) :
    (s * t + u ^ 2) / ((s + t) * u) - (u ^ 2 - s * t) / ((s - t) * u) = 2 * t * (s ^ 2 - u ^ 2) / (u * (s ^ 2 - t ^ 2)) := by
  grind

end HighDensityScalingOfTheCorrelation
